import Mathlib

/-!
# Colpitts oscillator: identities behind the start-up condition

A common-gate Colpitts oscillator has an inductor L and a loss resistance in parallel from drain to ac ground, a capacitor C₁ from drain to source and a capacitor C₂ from source to ground. The transistor is linear for small signals, with a constant transconductance. Signals vary as exp(ω₀zt), where ω₀ is the resonance angular frequency of L with C₁ and C₂ in series. The node equations then give a cubic equation for z, whose left-hand side factors as (z + p)(z² − 2·sg·z + x²). Here −p is a negative real root, sg is half the sum of the other two roots, and x is the positive square root of their product. The case sg > 0 is a growing oscillation. The symbol r is the capacitance ratio C₁/C₂.
-/

open Real

namespace ColpittsOscillatorIdentitiesBehindTheStart

/-- For the cubic (z + p)(z² − 2·sg·z + x²), the constant term minus the product of the coefficients of z² and z equals 2·sg·(p² + x² − 2·sg·p). -/
theorem cubic_coefficient_difference_eq (x p sg : ℝ) (hx : 0 < x) (hp : 0 < p) (hsg : 0 < sg) :
    p * x ^ 2 - (p - 2 * sg) * (x ^ 2 - 2 * sg * p) = 2 * sg * (p ^ 2 + x ^ 2 - 2 * sg * p) := by
  ring

/-- The capacitor factor (C₁ + C₂)²/(C₁C₂), written with the ratio r = C₁/C₂ as (1 + r)²/r, equals 4 plus the square of √r − 1/√r. -/
theorem capacitor_factor_eq_four_add_sq (r : ℝ) (hr : 0 < r) :
    (1 + r) ^ 2 / r = 4 + (√r - 1 / √r) ^ 2 := by
  field_simp
  rw [Real.sq_sqrt (by positivity)]
  ring

end ColpittsOscillatorIdentitiesBehindTheStart
